import Mathlib

/-!
# Electron temperature from the particle balance of a hydrogen discharge

In a steady hydrogen discharge of uniform density, Maxwellian electrons ionise H₂, and ions are lost only at the wall, which they approach at the Bohm speed √(T_e/M). Here T_e is the electron temperature as an energy and M the mass of the ion reaching the wall. The ionisation rate coefficient is K0 exp(−E_iz/T_e), with constant K0 and E_iz.

The variable x is E_iz/T_e. The particle balance reads √x exp(−x) = 1/Λ, where Λ = K0 n_g d_eff/√(E_iz/M), n_g is the gas density and d_eff is the plasma volume divided by the effective loss area. Hence ln Λ = x − (ln x)/2. At fixed E_iz, the derivative of ln T_e with respect to x is −1/x.
-/

open Real

namespace ElectronTemperatureFromTheParticleBalance

/-- For x > 0, the derivative with respect to x of √x exp(−x), the scaled ratio of ionisation rate coefficient to Bohm speed, is exp(−x)(1 − 2x)/(2√x). -/
theorem deriv_scaled_ionisation_to_bohm_speed_ratio (x : ℝ) (hx : 0 < x) :
    deriv (fun x ↦ √x * exp (-x)) x = exp (-x) * (1 - 2 * x) / (2 * √x) := by
  have hder : HasDerivAt (fun x ↦ √x * exp (-x)) _ x :=
    ((hasDerivAt_id' _).sqrt (by positivity)).fun_mul (hasDerivAt_id' _).fun_neg.exp
  rw [hder.deriv]
  field_simp
  rw [Real.sq_sqrt (by positivity)]
  ring

/-- For x > 0 with x ≠ 1/2, dividing −1/x, the x-derivative of ln T_e, by the x-derivative of x − (ln x)/2, which is ln Λ in the balance, gives −2/(2x − 1). -/
theorem log_temperature_sensitivity_quotient (x : ℝ) (hx : 0 < x) (hne : deriv (fun x ↦ x - log x / 2) x ≠ 0) (hne1 : 2 * x - 1 ≠ 0) :
    (-1) / x / deriv (fun x ↦ x - log x / 2) x = (-2) / (2 * x - 1) := by
  have hder : HasDerivAt (fun x ↦ x - log x / 2) _ x :=
    (hasDerivAt_id' _).fun_sub (((hasDerivAt_id' _).log (by positivity)).div_const 2)
  rw [hder.deriv]
  field_simp

end ElectronTemperatureFromTheParticleBalance
